import Mathlib

/-!
# Oxide growth laws for plasma oxidation of silicon: logarithmic slopes and error propagation

In plasma oxidation of silicon, the oxide thickness x grows with time t at rate r = dx/dt. Three laws with constant parameters are compared through the slope S = −d ln r/dx:

Deal–Grove, x² + Ax = B(t + tau), with time offset tau and positive root xDG;
direct logarithmic, r = v exp(−x/L);
Cabrera–Mott (high-field form), r = u exp(X/x).

A, L and X are lengths, B is the parabolic rate constant, and v and u are rate prefactors. Two readings have thicknesses p and q and rates ri and rj respectively; sf = ln(ri/rj)/(q − p) is the mean of S between them. Errors are independent and propagated to first order: sg is the standard error of each thickness, ep the relative standard error of each rate. The theorems take all variables except sf as positive, including A and tau.
-/

open Real

namespace OxideGrowthLawsForPlasmaOxidation

/-- The Deal–Grove thickness xDG = (√(A² + 4B(t + tau)) − A)/2 has time derivative B/(2 xDG + A). -/
theorem deal_grove_growth_rate (t tau A B xDG : ℝ) (ht : 0 < t) (htau : 0 < tau) (hA : 0 < A) (hB : 0 < B)
    (hne : 2 * xDG + A ≠ 0) (exDG : xDG = (√(A ^ 2 + 4 * B * (t + tau)) - A) / 2) :
    deriv (fun t ↦ (√(A ^ 2 + 4 * B * (t + tau)) - A) / 2) t = B / (2 * xDG + A) := by
  subst exDG
  have hder : HasDerivAt (fun t ↦ (√(A ^ 2 + 4 * B * (t + tau)) - A) / 2) _ t :=
    ((((((hasDerivAt_id' _).add_const tau).const_mul (4 * B)).const_add (A ^ 2)).sqrt (by positivity)).sub_const A).div_const 2
  rw [hder.deriv]
  ring

/-- For the Deal–Grove rate r = B/(2x + A), the slope S = −d ln r/dx is 2/(2x + A). -/
theorem deal_grove_slope (x A B : ℝ) (hx : 0 < x) (hA : 0 < A) (hB : 0 < B) :
    -deriv (fun x ↦ log (B / (2 * x + A))) x = 2 / (2 * x + A) := by
  have hder : HasDerivAt (fun x ↦ log (B / (2 * x + A))) _ x :=
    ((hasDerivAt_const _ B).fun_div (((hasDerivAt_id' _).const_mul 2).add_const A) (by positivity)).log (by positivity)
  rw [hder.deriv]
  field_simp
  ring

/-- For the direct logarithmic rate r = v exp(−x/L), the slope S is the constant 1/L. -/
theorem direct_logarithmic_slope (x L v : ℝ) (hx : 0 < x) (hL : 0 < L) (hv : 0 < v) :
    -deriv (fun x ↦ log (v * exp ((-x) / L))) x = 1 / L := by
  have hder : HasDerivAt (fun x ↦ log (v * exp ((-x) / L))) _ x :=
    (((hasDerivAt_id' _).fun_neg.div_const L).exp.const_mul v).log (by positivity)
  rw [hder.deriv]
  field_simp

/-- For the Cabrera–Mott rate r = u exp(X/x), the slope S is X/x². -/
theorem cabrera_mott_slope (x u X : ℝ) (hx : 0 < x) (hu : 0 < u) (hX : 0 < X) :
    -deriv (fun x ↦ log (u * exp (X / x))) x = X / x ^ 2 := by
  have hder : HasDerivAt (fun x ↦ log (u * exp (X / x))) _ x :=
    (((hasDerivAt_const _ X).fun_div (hasDerivAt_id' _) (by positivity)).exp.const_mul u).log (by positivity)
  rw [hder.deriv]
  field_simp
  ring

/-- For distinct thicknesses p and q, the derivative of the mean slope sf with respect to p, with q and both rates fixed, is sf/(q − p). -/
theorem mean_slope_derivative_in_first_thickness (p q ri rj sf : ℝ) (hp : 0 < p) (hq : 0 < q) (hri : 0 < ri) (hrj : 0 < rj)
    (hne : q - p ≠ 0) (esf : sf = log (ri / rj) / (q - p)) :
    deriv (fun p ↦ log (ri / rj) / (q - p)) p = sf / (q - p) := by
  subst esf
  have hder : HasDerivAt (fun p ↦ log (ri / rj) / (q - p)) _ p :=
    (hasDerivAt_const _ (log (ri / rj))).fun_div ((hasDerivAt_id' _).const_sub q) hne
  rw [hder.deriv]
  field_simp
  ring

/-- For distinct thicknesses p and q, the derivative of the mean slope sf with respect to q, with p and both rates fixed, is −sf/(q − p). -/
theorem mean_slope_derivative_in_second_thickness (p q ri rj sf : ℝ) (hp : 0 < p) (hq : 0 < q) (hri : 0 < ri) (hrj : 0 < rj)
    (hne : q - p ≠ 0) (esf : sf = log (ri / rj) / (q - p)) :
    deriv (fun q ↦ log (ri / rj) / (q - p)) q = (-sf) / (q - p) := by
  subst esf
  have hder : HasDerivAt (fun q ↦ log (ri / rj) / (q - p)) _ q :=
    (hasDerivAt_const _ (log (ri / rj))).fun_div ((hasDerivAt_id' _).sub_const p) hne
  rw [hder.deriv]
  field_simp
  ring

/-- For distinct thicknesses p and q, the squared first-order error contributions of the two rates and the two thicknesses to the mean slope sf sum to 2(ep² + sf² sg²)/(q − p)². -/
theorem mean_slope_first_order_variance (p q ri rj sg ep sf : ℝ) (hp : 0 < p) (hq : 0 < q) (hri : 0 < ri) (hrj : 0 < rj)
    (hsg : 0 < sg) (hep : 0 < ep) (hne : q - p ≠ 0) (hne1 : (q - p) ^ 2 ≠ 0)
    (esf : sf = log (ri / rj) / (q - p)) :
    (ep * ri * deriv (fun ri ↦ log (ri / rj) / (q - p)) ri) ^ 2 + (ep * rj * deriv (fun rj ↦ log (ri / rj) / (q - p)) rj) ^ 2 + (sg * deriv (fun p ↦ log (ri / rj) / (q - p)) p) ^ 2 + (sg * deriv (fun q ↦ log (ri / rj) / (q - p)) q) ^ 2 = 2 * (ep ^ 2 + sf ^ 2 * sg ^ 2) / (q - p) ^ 2 := by
  subst esf
  have hder1 : HasDerivAt (fun ri ↦ log (ri / rj) / (q - p)) _ ri :=
    (((hasDerivAt_id' _).div_const rj).log (by positivity)).div_const (q - p)
  have hder2 : HasDerivAt (fun rj ↦ log (ri / rj) / (q - p)) _ rj :=
    (((hasDerivAt_const _ ri).fun_div (hasDerivAt_id' _) (by positivity)).log (by positivity)).div_const (q - p)
  have hder3 : HasDerivAt (fun p ↦ log (ri / rj) / (q - p)) _ p :=
    (hasDerivAt_const _ (log (ri / rj))).fun_div ((hasDerivAt_id' _).const_sub q) hne
  have hder4 : HasDerivAt (fun q ↦ log (ri / rj) / (q - p)) _ q :=
    (hasDerivAt_const _ (log (ri / rj))).fun_div ((hasDerivAt_id' _).sub_const p) hne
  rw [hder1.deriv, hder2.deriv, hder3.deriv, hder4.deriv]
  field_simp
  ring

/-- For the Deal–Grove rate, the product of thickness and rate, xB/(2x + A), has derivative AB/(2x + A)² with respect to x. -/
theorem deal_grove_thickness_rate_product_derivative (x A B : ℝ) (hx : 0 < x) (hA : 0 < A) (hB : 0 < B) :
    deriv (fun x ↦ x * B / (2 * x + A)) x = A * B / (2 * x + A) ^ 2 := by
  have hder : HasDerivAt (fun x ↦ x * B / (2 * x + A)) _ x :=
    ((hasDerivAt_id' _).mul_const B).fun_div (((hasDerivAt_id' _).const_mul 2).add_const A) (by positivity)
  rw [hder.deriv]
  ring

/-- The squared first-order error contributions of the two rates and the two thicknesses to ln(p·ri/(q·rj)) sum to 2 ep² + sg²(1/p² + 1/q²). -/
theorem log_ratio_of_thickness_rate_products_first_order_variance (p q ri rj sg ep : ℝ) (hp : 0 < p) (hq : 0 < q) (hri : 0 < ri) (hrj : 0 < rj)
    (hsg : 0 < sg) (hep : 0 < ep) :
    (ep * ri * deriv (fun ri ↦ log (p * ri / (q * rj))) ri) ^ 2 + (ep * rj * deriv (fun rj ↦ log (p * ri / (q * rj))) rj) ^ 2 + (sg * deriv (fun p ↦ log (p * ri / (q * rj))) p) ^ 2 + (sg * deriv (fun q ↦ log (p * ri / (q * rj))) q) ^ 2 = 2 * ep ^ 2 + sg ^ 2 * (1 / p ^ 2 + 1 / q ^ 2) := by
  have hder1 : HasDerivAt (fun ri ↦ log (p * ri / (q * rj))) _ ri :=
    (((hasDerivAt_id' _).const_mul p).div_const (q * rj)).log (by positivity)
  have hder2 : HasDerivAt (fun rj ↦ log (p * ri / (q * rj))) _ rj :=
    ((hasDerivAt_const _ (p * ri)).fun_div ((hasDerivAt_id' _).const_mul q) (by positivity)).log (by positivity)
  have hder3 : HasDerivAt (fun p ↦ log (p * ri / (q * rj))) _ p :=
    (((hasDerivAt_id' _).mul_const ri).div_const (q * rj)).log (by positivity)
  have hder4 : HasDerivAt (fun q ↦ log (p * ri / (q * rj))) _ q :=
    ((hasDerivAt_const _ (p * ri)).fun_div ((hasDerivAt_id' _).mul_const rj) (by positivity)).log (by positivity)
  rw [hder1.deriv, hder2.deriv, hder3.deriv, hder4.deriv]
  field_simp
  ring

/-- For a rate reading ri at thickness x, the residual ln ri − ln u − X/x from the Cabrera–Mott law has derivative X/x² with respect to x, with ri, u and X fixed. -/
theorem cabrera_mott_residual_derivative_in_thickness (x u X ri : ℝ) (hx : 0 < x) (hu : 0 < u) (hX : 0 < X) (hri : 0 < ri) :
    deriv (fun x ↦ log ri - log u - X / x) x = X / x ^ 2 := by
  have hder : HasDerivAt (fun x ↦ log ri - log u - X / x) _ x :=
    ((hasDerivAt_const _ X).fun_div (hasDerivAt_id' _) (by positivity)).const_sub (log ri - log u)
  rw [hder.deriv]
  ring

end OxideGrowthLawsForPlasmaOxidation
